import Mathlib

/-!
# Lower bound on the correlation of fitted enthalpy and entropy: stationary point and value

The second-law method fits ln K = ΔS/R − (ΔH/R)x by least squares, where K is the equilibrium constant, R the gas constant and x = 1/T. The standard reaction enthalpy ΔH and entropy ΔS are assumed constant. The x values are error-free and not all equal; the readings of ln K have independent, zero-mean errors of equal variance.

Let q = 1/T₁ and ee = 1/T₂, both positive, be the inverse temperatures at the ends of the interval containing the readings, and v the readings' mean inverse temperature. The correlation r between the fitted ΔH and ΔS satisfies r² ≥ v²/((q + ee)v − q·ee). This inequality is taken as given; the theorems concern its right side as a function of v. The hypothesis hne says that its denominator is nonzero at v = 2q·ee/(q + ee).
-/

open Real

namespace LowerBoundOnTheCorrelationOf

/-- The lower bound v²/((q + ee)v − q·ee) on r² has zero derivative with respect to the mean inverse temperature v at v = 2q·ee/(q + ee), the harmonic mean of the inverse temperatures at the two ends. -/
theorem correlation_sq_bound_stationary_at_harmonic_mean (ee q : ℝ) (hee : 0 < ee) (hq : 0 < q)
    (hne : (q + ee) * (2 * q * ee / (q + ee)) - q * ee ≠ 0) :
    deriv (fun v ↦ v ^ 2 / ((q + ee) * v - q * ee)) (2 * q * ee / (q + ee)) = 0 := by
  have hder : HasDerivAt (fun v ↦ v ^ 2 / ((q + ee) * v - q * ee)) _ (2 * q * ee / (q + ee)) :=
    ((hasDerivAt_id' _).fun_pow 2).fun_div (((hasDerivAt_id' _).const_mul (q + ee)).sub_const (q * ee)) (by positivity)
  rw [hder.deriv]
  grind

/-- When the mean inverse temperature is the harmonic mean 2q·ee/(q + ee), the lower bound on r² equals 4q·ee/(q + ee)². -/
theorem correlation_sq_bound_value_at_harmonic_mean (ee q : ℝ) (hee : 0 < ee) (hq : 0 < q)
    (hne : (q + ee) * (2 * q * ee / (q + ee)) - q * ee ≠ 0) :
    (2 * q * ee / (q + ee)) ^ 2 / ((q + ee) * (2 * q * ee / (q + ee)) - q * ee) = 4 * q * ee / (q + ee) ^ 2 := by
  field_simp
  ring

end LowerBoundOnTheCorrelationOf
